import Mathlib

/-!
# Burning velocity of a plane premixed flame: Arrhenius exponent, first-order corrections and dilution

A plane, steady flame with constant properties and no heat loss burns its deficient fuel at a first-order Arrhenius rate with activation energy E, cut off below the reduced temperature θ_c. The gas heats from T_u to T_b = T_u + ΔT. Here θ = (T − T_u)/ΔT, γ = ΔT/T_b, and Ze = Eγ/(RT_b) is the Zeldovich number, with R the gas constant. At large Ze the leading burning velocity S₀ is proportional to exp(−E/(2RT_b))/Ze.

In the theorems, A = E/R, g = γ, u = 1 − θ, s = Ze·u, ep = 1/Ze, mc = θ_c/(1 − θ_c) and x = ΔT. The symbol w means T_b in the Arrhenius exponent identity and T_u in the dilution identity.
-/

open Real

namespace BurningVelocityOfAPlanePremixed

/-- At the temperature T = T_b(1 − γu), with w = T_b, the exponent E/(RT_b) − E/(RT) of the Arrhenius factor relative to its burnt-gas value equals −Ze·u/(1 − γu). -/
theorem arrhenius_exponent_in_reduced_temperature (A w u g : ℝ) (hA : 0 < A) (hw : 0 < w) (hu : 0 < u) (hg : 0 < g)
    (hne : w * (1 - g * u) ≠ 0) (hne1 : 1 - g * u ≠ 0) :
    A / w - A / (w * (1 - g * u)) = (-(A * g / w)) * u / (1 - g * u) := by
  field_simp
  ring

/-- At fixed s, the derivative of the reaction-zone integrand s·exp(−s/(1 − γs/Ze)) with respect to 1/Ze, taken at 1/Ze = 0, is −γs³·exp(−s). -/
theorem reaction_integrand_first_order_in_inverse_zeldovich (s g : ℝ) (hs : 0 < s) (hg : 0 < g) (hne : 1 - g * 0 * s ≠ 0) :
    deriv (fun ep ↦ s * exp ((-s) / (1 - g * ep * s))) 0 = (-g) * s ^ 3 * exp (-s) := by
  have hder : HasDerivAt (fun ep ↦ s * exp ((-s) / (1 - g * ep * s))) _ 0 :=
    ((hasDerivAt_const _ (-s)).fun_div ((((hasDerivAt_id' _).const_mul g).mul_const s).const_sub 1) (by positivity)).exp.const_mul s
  rw [hder.deriv]
  ring

/-- With G = (2mc + 1)/((3mc + 1)(1 + mc)), the expression (1 + mc)[G·u·mc/(2mc + 1) − u²·mc/(3mc + 1)] vanishes at the cut-off u = 1/(1 + mc). This expression is the coefficient of Ze in the dimensionless temperature gradient at small Ze, for Lewis number 1 and γ = 0. -/
theorem small_zeldovich_gradient_correction_vanishes_at_cutoff (mc : ℝ) (hmc : 0 < mc) :
    (1 + mc) * ((2 * mc + 1) / ((3 * mc + 1) * (1 + mc)) * (1 / (1 + mc)) * mc / (2 * mc + 1) - (1 / (1 + mc)) ^ 2 * mc / (3 * mc + 1)) = 0 := by
  field_simp
  ring

/-- At fixed w = T_u and E, ΔT times the ΔT-derivative of −E/(2RT_b) + 2 ln T_b − ln(EΔT/R), which is ln S₀ up to a constant when dilution changes ΔT alone, equals Ze/2 + 2γ − 1. -/
theorem dilution_exponent_of_leading_burning_velocity (x A w : ℝ) (hx : 0 < x) (hA : 0 < A) (hw : 0 < w) :
    x * deriv (fun x ↦ (-A) / (2 * (w + x)) + 2 * log (w + x) - log (A * x)) x = A * x / (2 * (w + x) ^ 2) + 2 * x / (w + x) - 1 := by
  have hder : HasDerivAt (fun x ↦ (-A) / (2 * (w + x)) + 2 * log (w + x) - log (A * x)) _ x :=
    (((hasDerivAt_const _ (-A)).fun_div (((hasDerivAt_id' _).const_add w).const_mul 2) (by positivity)).fun_add ((((hasDerivAt_id' _).const_add w).log (by positivity)).const_mul 2)).fun_sub (((hasDerivAt_id' _).const_mul A).log (by positivity))
  rw [hder.deriv]
  field_simp
  ring

end BurningVelocityOfAPlanePremixed
